import Mathlib

/-!
# Levels of the sℓ two-electron configuration with exchange and spin-orbit coupling

Two electrons outside closed subshells occupy an s orbital and an orbital of angular momentum l in one central potential. Within this configuration, omitting two-electron magnetic terms and a constant, the Hamiltonian is −gΠ + zL·s. Π exchanges the spins; L and s are the l electron's orbital and spin angular momenta (units of ħ). g>0 is the exchange integral (the Slater integral Gˡ divided by 2l+1), and z>0 is the spin-orbit parameter ζ.

The theorems treat l as a positive real number and take the four levels, with total angular momentum J, as given:

ea = −g−(l+1)z/2 (J=l−1),
eb = −z/4−ws (lower J=l),
ec = −g+lz/2 (J=l+1),
ed = −z/4+ws (upper J=l).

Here ws = √((g+z/4)²+l(l+1)z²/4) is half the separation of the J=l levels. The successive intervals are xs = eb−ea, ys = ec−eb and zs = ed−ec.
-/

open Real

namespace LevelsOfTheSTwoElectron

/-- For one-electron angular momentum j = l + 1/2, the expression [j(j+1) − l(l+1) − 3/4]/2 for the eigenvalue of L·s equals l/2. -/
theorem spin_orbit_eigenvalue_j_eq_l_plus_half (l : ℝ) (hl : 0 < l) :
    ((l + 1 / 2) * (l + 3 / 2) - l * (l + 1) - 3 / 4) / 2 = l / 2 := by
  ring

/-- For one-electron angular momentum j = l − 1/2, the expression [j(j+1) − l(l+1) − 3/4]/2 for the eigenvalue of L·s equals −(l+1)/2. -/
theorem spin_orbit_eigenvalue_j_eq_l_minus_half (l : ℝ) (hl : 0 < l) :
    ((l - 1 / 2) * (l + 1 / 2) - l * (l + 1) - 3 / 4) / 2 = (-(l + 1)) / 2 := by
  ring

/-- The sum of the four levels, each weighted by its degeneracy 2J+1, is −2(2l+1)g, independent of the spin-orbit parameter z. -/
theorem weighted_level_sum_independent_of_spin_orbit (l g z ea ws eb ec ed : ℝ) (hl : 0 < l) (hg : 0 < g) (hz : 0 < z)
    (eea : ea = (-g) - (l + 1) * z / 2)
    (ews : ws = √((g + z / 4) ^ 2 + l * (l + 1) * z ^ 2 / 4)) (eeb : eb = (-z) / 4 - ws)
    (eec : ec = (-g) + l * z / 2) (eed : ed = (-z) / 4 + ws) :
    (2 * l - 1) * ea + (2 * l + 3) * ec + (2 * l + 1) * (eb + ed) = (-2) * (2 * l + 1) * g := by
  subst eed eec eeb ews eea
  ring

/-- The spin-orbit parameter z equals 2(xs + ys)/(2l+1), where xs + ys is the distance from the J = l−1 level to the J = l+1 level. -/
theorem spin_orbit_parameter_from_intervals (l g z ea ws eb xs ec ys : ℝ) (hl : 0 < l) (hg : 0 < g) (hz : 0 < z)
    (eea : ea = (-g) - (l + 1) * z / 2)
    (ews : ws = √((g + z / 4) ^ 2 + l * (l + 1) * z ^ 2 / 4)) (eeb : eb = (-z) / 4 - ws)
    (exs : xs = eb - ea) (eec : ec = (-g) + l * z / 2) (eys : ys = ec - eb) :
    2 * (xs + ys) / (2 * l + 1) = z := by
  subst eys eec exs eeb ews eea
  field_simp
  ring

/-- The exchange integral g is the mean of the first interval xs and the third interval zs. -/
theorem exchange_integral_from_intervals (l g z ea ws eb xs ec ed zs : ℝ) (hl : 0 < l) (hg : 0 < g) (hz : 0 < z)
    (eea : ea = (-g) - (l + 1) * z / 2)
    (ews : ws = √((g + z / 4) ^ 2 + l * (l + 1) * z ^ 2 / 4)) (eeb : eb = (-z) / 4 - ws)
    (exs : xs = eb - ea) (eec : ec = (-g) + l * z / 2) (eed : ed = (-z) / 4 + ws)
    (ezs : zs = ed - ec) :
    (xs + zs) / 2 = g := by
  subst ezs eed eec exs eeb ews eea
  ring

/-- The interval xs from the J = l−1 level to the lower J = l level equals the Landé value lz/2 minus the shift ws − g − z/4. -/
theorem first_interval_eq_lande_value_minus_shift (l g z ws ea eb xs : ℝ) (hl : 0 < l) (hg : 0 < g) (hz : 0 < z)
    (ews : ws = √((g + z / 4) ^ 2 + l * (l + 1) * z ^ 2 / 4))
    (eea : ea = (-g) - (l + 1) * z / 2) (eeb : eb = (-z) / 4 - ws) (exs : xs = eb - ea) :
    xs = l * z / 2 - (ws - g - z / 4) := by
  subst exs eeb eea ews
  ring

/-- The interval ys from the lower J = l level to the J = l+1 level equals the Landé value (l+1)z/2 plus the shift ws − g − z/4. -/
theorem second_interval_eq_lande_value_plus_shift (l g z ws eb ec ys : ℝ) (hl : 0 < l) (hg : 0 < g) (hz : 0 < z)
    (ews : ws = √((g + z / 4) ^ 2 + l * (l + 1) * z ^ 2 / 4)) (eeb : eb = (-z) / 4 - ws)
    (eec : ec = (-g) + l * z / 2) (eys : ys = ec - eb) :
    ys = (l + 1) * z / 2 + (ws - g - z / 4) := by
  subst eys eec eeb ews
  ring

/-- The derivative of the upper J = l level with respect to the exchange integral g, at fixed l and z, satisfies (1 − ∂ed/∂g)/2 = [l·ys − (l+1)·xs]/[(2l+1)(ys + zs)], given that the denominator is nonzero. -/
theorem upper_level_exchange_derivative_from_intervals (l g z ea ws eb xs ec ys ed zs : ℝ) (hl : 0 < l) (hg : 0 < g) (hz : 0 < z)
    (hne : (2 * l + 1) * (ys + zs) ≠ 0) (eea : ea = (-g) - (l + 1) * z / 2)
    (ews : ws = √((g + z / 4) ^ 2 + l * (l + 1) * z ^ 2 / 4)) (eeb : eb = (-z) / 4 - ws)
    (exs : xs = eb - ea) (eec : ec = (-g) + l * z / 2) (eys : ys = ec - eb)
    (eed : ed = (-z) / 4 + ws) (ezs : zs = ed - ec) :
    (1 - deriv (fun g ↦ (-z) / 4 + √((g + z / 4) ^ 2 + l * (l + 1) * z ^ 2 / 4)) g) / 2 = (l * ys - (l + 1) * xs) / ((2 * l + 1) * (ys + zs)) := by
  subst ezs eed eys eec exs eeb ews eea
  have hder : HasDerivAt (fun g ↦ (-z) / 4 + √((g + z / 4) ^ 2 + l * (l + 1) * z ^ 2 / 4)) _ g :=
    (((((hasDerivAt_id' _).add_const (z / 4)).fun_pow 2).add_const (l * (l + 1) * z ^ 2 / 4)).sqrt (by positivity)).const_add ((-z) / 4)
  rw [hder.deriv]
  grind

/-- The square of ws, half the separation of the two J = l levels, equals (2l+1)²z²/16 + gz/2 + g². -/
theorem half_separation_squared_in_powers_of_exchange (l g z ws : ℝ) (hl : 0 < l) (hg : 0 < g) (hz : 0 < z)
    (ews : ws = √((g + z / 4) ^ 2 + l * (l + 1) * z ^ 2 / 4)) :
    ws ^ 2 = (2 * l + 1) ^ 2 * z ^ 2 / 16 + g * z / 2 + g ^ 2 := by
  subst ews
  rw [Real.sq_sqrt (by positivity)]
  ring

end LevelsOfTheSTwoElectron
